import Mathlib

/-!
# Surface coverage of an additive in a resist film of finite thickness

A resist film contains a fluorinated additive and resin, whose molecules fill sites of equal size. The film is modelled as a top layer and an interior, each uniform and ideally mixed. P is the volume fraction of additive in the whole film, S the fraction in the top layer (the coverage), and q the thickness of the top layer divided by that of the whole film. The fixed amount of additive, P = qS + (1 − q)bS, gives the interior fraction bS. W is exp(E/kT), where E is the energy released when an additive molecule from the interior trades places with a resin molecule in the top layer; E is taken as independent of composition. Exchange equilibrium requires S(1 − bS) = W(1 − S)bS. The quadratic in the coverage is f = q(W − 1)S² − [1 + (W − 1)(P + q)]S + WP.
-/

open Real

namespace SurfaceCoverageOfAnAdditiveIn

/-- With the interior fraction set by the additive balance, the difference W(1 − S)bS − S(1 − bS) between the two sides of the equilibrium condition, multiplied by 1 − q, equals the quadratic f. -/
theorem equilibrium_difference_eq_coverage_quadratic (S P q W bS f : ℝ) (hS : 0 < S) (hP : 0 < P) (hq : 0 < q) (hW : 0 < W) (hne : 1 - q ≠ 0)
    (ebS : bS = (P - q * S) / (1 - q))
    (ef : f = q * (W - 1) * S ^ 2 - (1 + (W - 1) * (P + q)) * S + W * P) :
    (1 - q) * (W * (1 - S) * bS - S * (1 - bS)) = f := by
  subst ef ebS
  field_simp
  ring

/-- At a coverage of 1, where the top layer is pure additive, the quadratic has the value P − 1. -/
theorem coverage_quadratic_at_full_coverage (P q W : ℝ) (hP : 0 < P) (hq : 0 < q) (hW : 0 < W) :
    q * (W - 1) * 1 ^ 2 - (1 + (W - 1) * (P + q)) * 1 + W * P = P - 1 := by
  ring

/-- At a coverage of P/q, for which the top layer would hold all the additive in the film, the quadratic has the value P(1 − 1/q). -/
theorem coverage_quadratic_at_all_additive_in_top_layer (P q W : ℝ) (hP : 0 < P) (hq : 0 < q) (hW : 0 < W) :
    q * (W - 1) * (P / q) ^ 2 - (1 + (W - 1) * (P + q)) * (P / q) + W * P = P * (1 - 1 / q) := by
  field_simp
  ring

/-- By the additive balance, the additive fraction of the whole film minus that of the interior equals q(S − P)/(1 − q). -/
theorem interior_depletion_from_additive_balance (S P q bS : ℝ) (hS : 0 < S) (hP : 0 < P) (hq : 0 < q) (hne : 1 - q ≠ 0)
    (ebS : bS = (P - q * S) / (1 - q)) :
    P - bS = q * (S - P) / (1 - q) := by
  subst ebS
  field_simp
  ring

end SurfaceCoverageOfAnAdditiveIn
